import Mathlib

/-!
# Sensitivity of an air gap's maximum mean width to capacitance readings

An oxide spacer between two flat parallel electrodes contains an air gap of unknown shape below an oxide cap that reaches from electrode to electrode. The oxide is uniform, linear and isotropic, there is no free charge between the electrodes, and no flux crosses the spacer's sides. The spacer's capacitance is b0 when filled with oxide alone, b1 with the capped air gap, and bv when made of air alone. g is the cap's thickness divided by the electrode height, both measured in the same direction. The gap's width is the length of air along a line perpendicular to the electrodes, averaged over the electrode area below the cap. Its upper bound, divided by the electrode spacing, is (b0 - b1) / ((1 - g) * (b0 - bv)).
-/

open Real

namespace SensitivityOfAnAirGapS

/-- The derivative of the upper bound on the mean gap width, in units of the electrode spacing, with respect to the capacitance with the gap is minus this bound divided by b0 - b1. -/
theorem deriv_max_gap_width_wrt_gapped_capacitance (b0 b1 bv g : ℝ) (hb0 : 0 < b0) (hb1 : 0 < b1) (hbv : 0 < bv) (hg : 0 < g)
    (hne : (1 - g) * (b0 - bv) ≠ 0) (hne1 : b0 - b1 ≠ 0) :
    deriv (fun b1 ↦ (b0 - b1) / ((1 - g) * (b0 - bv))) b1 = (-(b0 - b1)) / ((1 - g) * (b0 - bv)) / (b0 - b1) := by
  have hder : HasDerivAt (fun b1 ↦ (b0 - b1) / ((1 - g) * (b0 - bv))) _ b1 :=
    ((hasDerivAt_id' _).const_sub b0).div_const ((1 - g) * (b0 - bv))
  rw [hder.deriv]
  field_simp

/-- The derivative of the same upper bound with respect to the capacitance of the oxide-filled spacer, with bv held fixed, is the bound times the difference 1/(b0 - b1) - 1/(b0 - bv). -/
theorem deriv_max_gap_width_wrt_filled_capacitance (b0 b1 bv g : ℝ) (hb0 : 0 < b0) (hb1 : 0 < b1) (hbv : 0 < bv) (hg : 0 < g)
    (hne : (1 - g) * (b0 - bv) ≠ 0) (hne1 : b0 - b1 ≠ 0) (hne2 : b0 - bv ≠ 0) :
    deriv (fun b0 ↦ (b0 - b1) / ((1 - g) * (b0 - bv))) b0 = (b0 - b1) / ((1 - g) * (b0 - bv)) * (1 / (b0 - b1) - 1 / (b0 - bv)) := by
  have hder : HasDerivAt (fun b0 ↦ (b0 - b1) / ((1 - g) * (b0 - bv))) _ b0 :=
    ((hasDerivAt_id' _).sub_const b1).fun_div (((hasDerivAt_id' _).sub_const bv).const_mul (1 - g)) hne
  rw [hder.deriv]
  field_simp

end SensitivityOfAnAirGapS
